import Mathlib

/-!
# Gravitational phase difference in an electron interferometer: dependence on mass and energy

Two interferometer paths enclose a rhombus of length Ls and greatest width ws, tilted by the angle th from the horizontal about the horizontal source–detector axis. Assume nonrelativistic, semiclassical motion in uniform gravitational acceleration gs, with paths nearly parallel to the axis. The particle has inertial mass mi, gravitational mass mg and momentum ps on the axis; hs is Planck's constant h, and ħ = hs/(2π). To first order in gravity, the phase difference is taken to be Δφ = 2π·mi·mg·gs·λ·A·sin(th)/hs², with wavelength λ = hs/ps and area A = Ls·ws/2. The paths' mean height difference is H = ws·sin(th)/2, and the transit time is T = mi·Ls/ps. For equal masses mi = mg = ms and kinetic energy Es on the axis, λ = hs/√(2·ms·Es), so at fixed geometry and gravity Δφ is proportional to ms²·λ.
-/

open Real

namespace GravitationalPhaseDifferenceInAnElectron

/-- The expression 2π·mi·mg·gs·λ·A·sin(th)/hs² for the phase difference, in terms of wavelength and enclosed area, equals mg·gs·H·T/ħ, in terms of mean height difference and transit time. -/
theorem phase_difference_area_form_eq_height_time_form (mi mg gs ps Ls ws th hs : ℝ) (hmi : 0 < mi) (hmg : 0 < mg) (hgs : 0 < gs) (hps : 0 < ps)
    (hLs : 0 < Ls) (hws : 0 < ws) (hth : 0 < th) (hhs : 0 < hs) :
    2 * π * mi * mg * gs * (hs / ps) * (Ls * ws / 2) * sin th / hs ^ 2 = mg * gs * (ws * sin th / 2) * (mi * Ls / ps) / (hs / (2 * π)) := by
  field_simp

/-- At fixed kinetic energy, the factor ms²·λ of the phase difference has the logarithmic derivative d ln(ms²·λ)/d ln(ms) = 3/2 with respect to the mass. -/
theorem phase_factor_mass_exponent_at_fixed_energy_eq_three_halves (hs ms Es : ℝ) (hhs : 0 < hs) (hms : 0 < ms) (hEs : 0 < Es) :
    ms * deriv (fun ms ↦ log (ms ^ 2 * hs / √(2 * ms * Es))) ms = 3 / 2 := by
  have hder : HasDerivAt (fun ms ↦ log (ms ^ 2 * hs / √(2 * ms * Es))) _ ms :=
    ((((hasDerivAt_id' _).fun_pow 2).mul_const hs).fun_div ((((hasDerivAt_id' _).const_mul 2).mul_const Es).sqrt (by positivity)) (by positivity)).log (by positivity)
  rw [hder.deriv]
  field_simp
  rw [Real.sq_sqrt (by positivity)]
  ring

/-- At fixed mass, the factor ms²·λ of the phase difference has the logarithmic derivative d ln(ms²·λ)/d ln(Es) = −1/2 with respect to the kinetic energy. -/
theorem phase_factor_energy_exponent_at_fixed_mass_eq_neg_half (hs ms Es : ℝ) (hhs : 0 < hs) (hms : 0 < ms) (hEs : 0 < Es) :
    Es * deriv (fun Es ↦ log (ms ^ 2 * hs / √(2 * ms * Es))) Es = (-1) / 2 := by
  have hder : HasDerivAt (fun Es ↦ log (ms ^ 2 * hs / √(2 * ms * Es))) _ Es :=
    ((hasDerivAt_const _ (ms ^ 2 * hs)).fun_div (((hasDerivAt_id' _).const_mul (2 * ms)).sqrt (by positivity)) (by positivity)).log (by positivity)
  rw [hder.deriv]
  field_simp
  rw [Real.sq_sqrt (by positivity)]
  ring

end GravitationalPhaseDifferenceInAnElectron
